import Mathlib

/-!
# Derivatives of the aperture response of a CCD pixel

A CCD pixel collects photoelectrons through a rectangular opening of width w with uniform sensitivity. The pattern of photoelectron density varies sinusoidally along the width, with spatial frequency f in cycles per length. Averaging over the opening multiplies the relative amplitude of the pattern by the aperture response sin y / y. Here y = π·f·w is a dimensionless positive real number, an angle in radians. Derivatives are taken with respect to y.
-/

open Real

namespace DerivativesOfTheApertureResponseOf

/-- The aperture response sin y / y has the derivative (y cos y − sin y) / y² with respect to y. -/
theorem deriv_aperture_response (y : ℝ) (hy : 0 < y) :
    deriv (fun y ↦ sin y / y) y = (y * cos y - sin y) / y ^ 2 := by
  have hder : HasDerivAt (fun y ↦ sin y / y) _ y :=
    (hasDerivAt_id' _).sin.fun_div (hasDerivAt_id' _) (by positivity)
  rw [hder.deriv]
  ring

/-- The numerator y cos y − sin y of the slope of the aperture response has the derivative −y sin y with respect to y. -/
theorem deriv_numerator_of_response_slope (y : ℝ) (hy : 0 < y) :
    deriv (fun y ↦ y * cos y - sin y) y = (-y) * sin y := by
  have hder : HasDerivAt (fun y ↦ y * cos y - sin y) _ y :=
    ((hasDerivAt_id' _).fun_mul (hasDerivAt_id' _).cos).fun_sub (hasDerivAt_id' _).sin
  rw [hder.deriv]
  ring

end DerivativesOfTheApertureResponseOf
